import Mathlib

/-!
# Oxygen vacancy flux through a GeO₂ film on germanium

A flat GeO₂ film on germanium is annealed at constant temperature without oxygen supply. Neutral oxygen vacancies are created at the Ge interface and diffuse to the free surface, where each releases one GeO molecule. No vacancies are created or lost inside the film. Diffusion is taken as quasi-steady, so the concentration profile is linear, and the surface reaction is taken as first order in the vacancy concentration.

In the theorems, x is the film thickness, d the vacancy diffusivity, g the surface rate constant and q the fixed vacancy concentration at the Ge interface; all four are positive. The vacancy concentration at the free surface is csurf, and both theorems assume csurf = d·q/(d + g·x). The diffusive flux towards the surface is d·(q − csurf)/x, and the surface reaction rate per unit area is g·csurf.
-/

open Real

namespace OxygenVacancyFluxThroughAGeo

/-- At the surface concentration csurf = d·q/(d + g·x), the diffusive vacancy flux through the film equals the surface reaction rate per unit area. -/
theorem diffusive_flux_eq_surface_reaction_rate (d g q x csurf : ℝ) (hd : 0 < d) (hg : 0 < g) (hq : 0 < q) (hx : 0 < x)
    (ecsurf : csurf = d * q / (d + g * x)) :
    d * (q - csurf) / x = g * csurf := by
  subst ecsurf
  field_simp
  ring

/-- At the surface concentration csurf = d·q/(d + g·x), the surface reaction rate per unit area equals d·q divided by the sum of the film thickness x and the length d/g. -/
theorem surface_reaction_rate_in_terms_of_thickness (d g q x csurf : ℝ) (hd : 0 < d) (hg : 0 < g) (hq : 0 < q) (hx : 0 < x)
    (ecsurf : csurf = d * q / (d + g * x)) :
    g * csurf = d * q / (x + d / g) := by
  subst ecsurf
  field_simp
  ring

end OxygenVacancyFluxThroughAGeo
